import Mathlib

/-!
# Nucleation of interstitial-emitting Cu₃Si: chemical driving force and a miscounted barrier

A Cu₃Si sphere forms in silicon by 3 Cu + (1+3·bs) Si → Cu₃Si + 3·bs I, emitting bs self-interstitials I per copper atom. Copper and interstitials are ideal dilute solutes; s1 and s2 are their respective concentrations divided by equilibrium values, muC and muI their equilibrium chemical potentials, and th is kT. Lattice silicon has fixed chemical potential muS; equilibrium fixes that of flat, unstrained silicide at 3·muC + (1+3·bs)·muS − 3·bs·muI. Define Δμ = th·(log s1 − bs·log s2).

With interface energy ga per area and net driving force g per volume, the nucleation barrier is taken as 16π·ga³/(3g²). Let ws be the strain energy per precipitate volume and Ω the volume per formula unit. The faulty driving force gp = Δμ/Ω − ws divides an energy per copper atom by a volume per formula unit; the correct one is 3Δμ/Ω − ws = 3(gp+ws) − ws.
-/

open Real

namespace NucleationOfInterstitialEmittingCuSi

/-- When one formula unit of Cu₃Si forms, the chemical potentials of the products minus those of the reactants sum to −3·th·(log s1 − bs·log s2), that is, −3Δμ. -/
theorem chemical_free_energy_change_per_formula_unit (th bs s1 s2 muC muI muS : ℝ) (hth : 0 < th) (hbs : 0 < bs) (hs1 : 0 < s1) (hs2 : 0 < s2) :
    3 * muC + (1 + 3 * bs) * muS - 3 * bs * muI + 3 * bs * (muI + th * log s2) - 3 * (muC + th * log s1) - (1 + 3 * bs) * muS = (-3) * th * (log s1 - bs * log s2) := by
  ring

/-- For positive ga, ws and gp, the barrier computed with the faulty driving force gp is (3 + 2·ws/gp)² times the barrier computed with the correct driving force 3(gp+ws) − ws. -/
theorem ratio_of_faulty_to_correct_barrier (ga ws gp : ℝ) (hga : 0 < ga) (hws : 0 < ws) (hgp : 0 < gp)
    (hne : 16 * π * ga ^ 3 / (3 * (3 * (gp + ws) - ws) ^ 2) ≠ 0)
    (hne1 : 3 * (3 * (gp + ws) - ws) ^ 2 ≠ 0) :
    16 * π * ga ^ 3 / (3 * gp ^ 2) / (16 * π * ga ^ 3 / (3 * (3 * (gp + ws) - ws) ^ 2)) = (3 + 2 * ws / gp) ^ 2 := by
  field_simp
  ring

end NucleationOfInterstitialEmittingCuSi
